import Mathlib

/-!
# Emptying of a reactor wall with readsorption of ammonia

Ammonia adsorbed on the inner wall of a reactor desorbs into the gas, where each molecule is either captured again by the wall or pumped away. Coverage is dilute, the gas is uniform, and no ammonia is supplied or consumed by reaction. The constant rates, each per molecule and unit time, are a for desorption from the wall, b for capture of a gas molecule by the wall, and p for its removal by the pump. With N_w molecules on the wall and N_g in the gas, the balances are dN_w/dt = −a N_w + b N_g and dN_g/dt = a N_w − (b + p) N_g. Solutions proportional to exp(−λt) require P(λ) = λ² − (a + b + p)λ + a p = 0. Neglecting the storage term dN_g/dt gives the quasi-steady emptying rate a p/(b + p).
-/

open Real

namespace EmptyingOfAReactorWallWith

/-- The discriminant of the quadratic P for the decay rates equals (a − p)² + b(b + 2a + 2p). -/
theorem decay_rate_discriminant_eq (a b p : ℝ) (ha : 0 < a) (hb : 0 < b) (hp : 0 < p) :
    (a + b + p) ^ 2 - 4 * a * p = (a - p) ^ 2 + b * (b + 2 * a + 2 * p) := by
  ring

/-- At the quasi-steady emptying rate a p/(b + p), the polynomial P takes the value −a² b p/(b + p)². -/
theorem decay_polynomial_at_quasi_steady_rate (a b p : ℝ) (ha : 0 < a) (hb : 0 < b) (hp : 0 < p) :
    (a * p / (b + p)) ^ 2 - (a + b + p) * (a * p / (b + p)) + a * p = (-a ^ 2) * b * p / (b + p) ^ 2 := by
  field_simp
  ring

end EmptyingOfAReactorWallWith
